import Mathlib

/-!
# Ammonia left in a cryopump after cycles of backfilling and quick roughing

A warmed cryopump, valved off, holds ammonia on its sorbent and in its free volume v. In each cycle it is backfilled with nitrogen, the ammonia equilibrates between sorbent and gas, and the gas is quickly roughed to the fraction x of its density. The sorbed amount at equilibrium is k times the ammonia gas density, with k constant during the cycles. Nitrogen does not affect sorption, backfilling removes no ammonia, the gas is well mixed, and no ammonia leaves the sorbent during roughing. One cycle then leaves the fraction (k + x·v)/(k + v) of the ammonia, and n cycles leave the n-th power of it. With s = k/(k + v), the sorbed share at equilibrium, the fraction left by one cycle is s + (1 − s)·x.
-/

open Real

namespace AmmoniaLeftInACryopumpAfter

/-- The derivative of the logarithm of the ammonia fraction left after n cycles with respect to ln k, written as k times the derivative with respect to k, is n(1 − x)kv/((k + v)(k + xv)). -/
theorem log_sensitivity_of_residue_to_sorption_constant (k v x n : ℝ) (hk : 0 < k) (hv : 0 < v) (hx : 0 < x) (hn : 0 < n) :
    k * deriv (fun k ↦ n * log ((k + x * v) / (k + v))) k = n * (1 - x) * k * v / ((k + v) * (k + x * v)) := by
  have hder : HasDerivAt (fun k ↦ n * log ((k + x * v) / (k + v))) _ k :=
    ((((hasDerivAt_id' _).add_const (x * v)).fun_div ((hasDerivAt_id' _).add_const v) (by positivity)).log (by positivity)).const_mul n
  rw [hder.deriv]
  field_simp
  ring

/-- The sensitivity n(1 − x)kv/((k + v)(k + xv)) can be rewritten so that k appears only in the denominator, which becomes k + (1 + x)v + xv²/k. -/
theorem sensitivity_with_sorption_constant_only_in_denominator (k v x n : ℝ) (hk : 0 < k) (hv : 0 < v) (hx : 0 < x) (hn : 0 < n) :
    n * (1 - x) * k * v / ((k + v) * (k + x * v)) = n * (1 - x) * v / (k + (1 + x) * v + x * v ^ 2 / k) := by
  field_simp
  ring

/-- The ammonia fraction left by one cycle with roughing to x² exceeds the fraction left by two cycles with roughing to x by exactly s(1 − s)(1 − x)². -/
theorem one_deep_roughing_minus_two_ordinary_cycles (x s : ℝ) (hx : 0 < x) (hs : 0 < s) :
    s + (1 - s) * x ^ 2 - (s + (1 - s) * x) ^ 2 = s * (1 - s) * (1 - x) ^ 2 := by
  ring

/-- Doubling the free volume changes the ammonia fraction left by one cycle exactly as halving k does, with x unchanged. -/
theorem doubling_volume_equals_halving_sorption_constant (k v x : ℝ) (hk : 0 < k) (hv : 0 < v) (hx : 0 < x) :
    (k + x * (2 * v)) / (k + 2 * v) = (k / 2 + x * v) / (k / 2 + v) := by
  field_simp

/-- This gives the difference between the ammonia fraction left by one cycle with doubled free volume, written here with k/2 in place of k, and the fraction left by two cycles with the original volume. -/
theorem one_cycle_at_double_volume_minus_two_ordinary_cycles (k v x : ℝ) (hk : 0 < k) (hv : 0 < v) (hx : 0 < x) :
    (k / 2 + x * v) / (k / 2 + v) - ((k + x * v) / (k + v)) ^ 2 = v ^ 2 * (1 - x) * (k * (1 + x) / 2 + x * v) / ((k / 2 + v) * (k + v) ^ 2) := by
  field_simp
  ring

end AmmoniaLeftInACryopumpAfter
